import Mathlib

/-!
# Elastic excess density of a stressed oxide film on silicon, and the substrate stress at the interface

A homogeneous, isotropic, linear elastic oxide film of fixed mass lies on silicon under equal biaxial stress s (tension positive), with zero normal stress. To first order, its relative excess density over the unloaded state is minus the sum of its three strains. Here e is the strain in each in-plane direction, Y the film's Young's modulus, v its Poisson ratio, lam its first Lamé constant and shear its shear modulus. Its normal strain is taken as −2·lam·e/(lam + 2·shear).

The film thickness is w and the substrate thickness is L. For a free, slightly bowed plate, to leading order in w/L, force and moment balance give the in-plane substrate stress (2·s·w/L)·(1 − 3z/L), with z running from 0 at the back to L at the interface. These expressions are premises; the theorems are algebraic steps from them.
-/

open Real

namespace ElasticExcessDensityOfAStressed

/-- With the Lamé constants expressed through Y > 0 and v > 0, and all denominators nonzero, minus the sum of the two in-plane strains and the normal strain equals −2(1 − 2v)·e/(1 − v). -/
theorem excess_density_in_terms_of_in_plane_strain (e Y v lam shear : ℝ) (hY : 0 < Y) (hv : 0 < v) (hne : (1 + v) * (1 - 2 * v) ≠ 0)
    (hne1 : lam + 2 * shear ≠ 0) (hne2 : 1 - v ≠ 0)
    (elam : lam = Y * v / ((1 + v) * (1 - 2 * v))) (eshear : shear = Y / (2 * (1 + v))) :
    -(2 * e - 2 * lam * e / (lam + 2 * shear)) = (-2) * (1 - 2 * v) * e / (1 - v) := by
  subst eshear elam
  grind

/-- The linear stress profile of the substrate, evaluated at the interface z = L, equals −4·s·w/L. -/
theorem substrate_stress_at_interface (s L w : ℝ) (hL : 0 < L) (hw : 0 < w) :
    2 * s * w / L * (1 - 3 * L / L) = (-4) * s * w / L := by
  field_simp
  ring

end ElasticExcessDensityOfAStressed
